import Mathlib

/-!
# Semipolar facet between the c and m planes of a growing GaN stripe

A GaN stripe with a uniform, symmetric cross-section grows on a flat mask. It has a c plane on top, upright m planes at the sides and an inclined semipolar plane s between them. Each plane stays flat and advances along its normal at a constant rate.

The angle between the normals of s and c is q. The origin lies on the mask surface, in the symmetry plane of the stripe. The distances of the c, m and s planes from the origin, along their normals, are hc, hm and hs; where the time t appears, these are the values at t = 0. The growth rates of the three planes are wc, wm and ws. X1 is the horizontal coordinate, measured from the symmetry plane towards the m plane, of the line where the c and s planes meet.
-/

open Real

namespace SemipolarFacetBetweenTheCAnd

/-- The cut depth is the distance, along the normal of s, by which the s plane lies inside the corner of the c and m planes. Its time derivative is wc cos q + wm sin q − ws. -/
theorem deriv_cut_depth_eq (q hc hm hs wc wm ws t : ℝ) (hq : 0 < q) (hhc : 0 < hc) (hhm : 0 < hm) (hhs : 0 < hs)
    (hwc : 0 < wc) (hwm : 0 < wm) (hws : 0 < ws) (ht : 0 < t) :
    deriv (fun t ↦ (hc + wc * t) * cos q + (hm + wm * t) * sin q - (hs + ws * t)) t = wc * cos q + wm * sin q - ws := by
  have hder : HasDerivAt (fun t ↦ (hc + wc * t) * cos q + (hm + wm * t) * sin q - (hs + ws * t)) _ t :=
    (((((hasDerivAt_id' _).const_mul wc).const_add hc).mul_const (cos q)).fun_add ((((hasDerivAt_id' _).const_mul wm).const_add hm).mul_const (sin q))).fun_sub (((hasDerivAt_id' _).const_mul ws).const_add hs)
  rw [hder.deriv]
  ring

/-- Measured along the s plane in the cross-section, the length from the c plane down to the mask surface is hc / sin q. -/
theorem inclined_length_from_c_plane_to_mask (q hc hs X1 : ℝ) (hq : 0 < q) (hhc : 0 < hc) (hhs : 0 < hs) (hne : sin q ≠ 0)
    (hne1 : cos q ≠ 0) (eX1 : X1 = (hs - hc * cos q) / sin q) :
    (hs / sin q - X1) / cos q = hc / sin q := by
  subst eX1
  field_simp
  ring

end SemipolarFacetBetweenTheCAnd
